import Mathlib

/-!
# Correlation factor of solute diffusion in the five-frequency model

A solute in an fcc crystal moves by exchange with a vacancy. For a vacancy on a neighbour site of the solute, w1, w2 and w3 are the rates of one particular jump: w1 to another neighbour site of the solute, w2 exchange with the solute, w3 to a site not neighbouring the solute.

The solute is at the origin, and x is the vacancy's coordinate in units of half the cubic lattice parameter. From a neighbour site at x, the mean x-displacement of the next solute jump is Q·x. After a w3 jump from there, the mean x-coordinate at first return (zero if there is none), averaged over the seven such jumps, is (1 − Fs)·x. Kd is 2·w1 + 7·Fs·w3. The rates and Fs are positive.

c2 and c3 are the cosines of the wave-vector components k₂ and k₃ in the Fourier calculation of Fs.
-/

open Real

namespace CorrelationFactorOfSoluteDiffusionIn

/-- The value Q = w2/(w2 + Kd) satisfies the equation obtained by conditioning on the first vacancy jump from a neighbour site with x = 1. -/
theorem mean_jump_coefficient_satisfies_first_jump_equation (w1 w2 w3 Fs Kd Q : ℝ) (hw1 : 0 < w1) (hw2 : 0 < w2) (hw3 : 0 < w3) (hFs : 0 < Fs)
    (eKd : Kd = 2 * w1 + 7 * Fs * w3) (eQ : Q = w2 / (w2 + Kd)) :
    (w2 + 4 * w1 + 7 * w3) * Q = w2 + 2 * w1 * Q + 7 * (1 - Fs) * w3 * Q := by
  subst eQ eKd
  field_simp
  ring

/-- With Q = w2/(w2 + Kd), the solute correlation factor in the form (1 − Q)/(1 + Q) equals Kd/(Kd + 2·w2). -/
theorem correlation_factor_from_mean_jump_coefficient (w1 w2 w3 Fs Kd Q : ℝ) (hw1 : 0 < w1) (hw2 : 0 < w2) (hw3 : 0 < w3) (hFs : 0 < Fs)
    (eKd : Kd = 2 * w1 + 7 * Fs * w3) (eQ : Q = w2 / (w2 + Kd)) :
    (1 - Q) / (1 + Q) = Kd / (Kd + 2 * w2) := by
  subst eQ eKd
  field_simp
  ring

/-- The expression (3 − c2·c3)² − (c2 + c3)², which appears under the square root in the lattice average, equals the product of 4 − (1 + c2)(1 + c3) and 4 − (1 − c2)(1 − c3). -/
theorem lattice_radicand_factorization (c2 c3 : ℝ) :
    (3 - c2 * c3) ^ 2 - (c2 + c3) ^ 2 = (4 - (1 + c2) * (1 + c3)) * (4 - (1 - c2) * (1 - c3)) := by
  ring

end CorrelationFactorOfSoluteDiffusionIn
